import Mathlib

/-!
# Algebraic steps in the Passarino–Veltman reduction of one-loop two-point integrals

One-loop integrals with loop momentum q, external momentum p and denominators D₀ = q²−m₀², D₁ = (q+p)²−m₁² are regularised in d = 4−2ε dimensions. A₀ and B₀ are the scalar integrals with one and two denominators. B₁ is the coefficient of p in the vector integral, B₀₀ that of the metric in the rank-two integral.

The variables, all assumed positive, are ma = m₀, mb = m₁, u = m₀², w = m₁², s = p², qq = q², qp = q·p, the Feynman parameter x, and y = (1−x)u+xw. Write f = s+u−w.

Finite parts omit 1/ε−γ+ln(4π), with Euler's constant γ and regularisation scale μ = 1. At p² = 0 and u ≠ w, these finite parts are taken as given:
A₀(m₁) = w(1−log w),
B₀ = −log w + 1 − u·log(u/w)/(u−w),
B₁ = −½[−log w + (3u−w)/(2(u−w)) − u²·log(u/w)/(u−w)²].
-/

open Real

namespace AlgebraicStepsInThePassarinoVeltman

/-- The Feynman combination (1−x)D₀ + xD₁ equals (q+xp)² − M², where M² = (1−x)m₀² + xm₁² − x(1−x)p². -/
theorem feynman_denominator_completes_square (x u w s qq qp : ℝ) (hx : 0 < x) (hu : 0 < u) (hw : 0 < w) (hs : 0 < s) (hqq : 0 < qq)
    (hqp : 0 < qp) :
    (1 - x) * (qq - u) + x * (qq + 2 * qp + s - w) = qq + 2 * x * qp + x ^ 2 * s - ((1 - x) * u + x * w - x * (1 - x) * s) := by
  ring

/-- The quantity M² = (1−x)m₀² + xm₁² − x(1−x)p² equals the square [(1−x)m₀ − xm₁]² plus x(1−x) times (m₀+m₁)² − p², the distance from threshold. -/
theorem feynman_mass_eq_square_plus_threshold_term (x s ma mb : ℝ) (hx : 0 < x) (hs : 0 < s) (hma : 0 < ma) (hmb : 0 < mb) :
    (1 - x) * ma ^ 2 + x * mb ^ 2 - x * (1 - x) * s = ((1 - x) * ma - x * mb) ^ 2 + x * (1 - x) * ((ma + mb) ^ 2 - s) := by
  ring

/-- The scalar product of loop and external momentum can be written through the denominators: D₁ − D₀ − f = 2q·p. -/
theorem scalar_product_via_denominators (u w s qq qp : ℝ) (hu : 0 < u) (hw : 0 < w) (hs : 0 < s) (hqq : 0 < qq) (hqp : 0 < qp) :
    qq + 2 * qp + s - w - (qq - u) - (s + u - w) = 2 * qp := by
  ring

end AlgebraicStepsInThePassarinoVeltman
